import Mathlib

/-!
# Arsenic-limited growth of a GaAs wire under a gallium droplet

A cylindrical GaAs wire of constant radius Rr and length Ls grows under a liquid gallium droplet, with arsenic setting the pace. Os is the volume per GaAs pair and g the sidewall energy per area.

Arsenic, counted in atoms, lands on the sidewall at the rate Js per area, diffuses, and desorbs after the mean time ts. The diffusion length is ls, so the diffusion coefficient is ls²/ts. The As₂ pressure in equilibrium with the droplet is q times the actual one. At height z above the base, the stationary sidewall density is taken as Js·ts·(1 − (1 − q)·cosh(z/ls)/cosh(Ls/ls)).

For a wire much shorter than ls, Lsh is the length at time tt. Av is the growth rate from net direct capture by the droplet, and Bv = 2·Os·ls·Js·(1 − q)/Rr.
-/

open Real

namespace ArsenicLimitedGrowthOfAGaas

/-- The sidewall energy added per GaAs pair as the wire lengthens at constant radius is 2·Os·g/Rr. -/
theorem sidewall_energy_per_added_pair (Ls Rr g Os : ℝ) (hLs : 0 < Ls) (hRr : 0 < Rr) (hg : 0 < g) (hOs : 0 < Os)
    (hne : deriv (fun Ls ↦ π * Rr ^ 2 * Ls / Os) Ls ≠ 0) :
    deriv (fun Ls ↦ 2 * π * Rr * Ls * g) Ls / deriv (fun Ls ↦ π * Rr ^ 2 * Ls / Os) Ls = 2 * Os * g / Rr := by
  have hder1 : HasDerivAt (fun Ls ↦ 2 * π * Rr * Ls * g) _ Ls :=
    ((hasDerivAt_id' _).const_mul (2 * π * Rr)).mul_const g
  have hder2 : HasDerivAt (fun Ls ↦ π * Rr ^ 2 * Ls / Os) _ Ls :=
    ((hasDerivAt_id' _).const_mul (π * Rr ^ 2)).div_const Os
  rw [hder1.deriv, hder2.deriv]
  field_simp

/-- The slope of the sidewall arsenic density with respect to height is zero at the wire base. -/
theorem sidewall_density_slope_zero_at_base (Ls ls q Js ts : ℝ) (hLs : 0 < Ls) (hls : 0 < ls) (hq : 0 < q) (hJs : 0 < Js)
    (hts : 0 < ts) :
    deriv (fun z ↦ Js * ts * (1 - (1 - q) * cosh (z / ls) / cosh (Ls / ls))) 0 = 0 := by
  have hder : HasDerivAt (fun z ↦ Js * ts * (1 - (1 - q) * cosh (z / ls) / cosh (Ls / ls))) _ 0 :=
    (((((hasDerivAt_id' _).div_const ls).cosh.const_mul (1 - q)).div_const (cosh (Ls / ls))).const_sub 1).const_mul (Js * ts)
  rw [hder.deriv]
  norm_num

/-- At the droplet edge, the sidewall arsenic density equals q·Js·ts. -/
theorem sidewall_density_at_droplet_edge (Ls ls q Js ts : ℝ) (hLs : 0 < Ls) (hls : 0 < ls) (hq : 0 < q) (hJs : 0 < Js)
    (hts : 0 < ts) :
    Js * ts * (1 - (1 - q) * cosh (Ls / ls) / cosh (Ls / ls)) = q * Js * ts := by
  field_simp
  ring

/-- For the given density profile, the diffusion current from the sidewall into the droplet, per length of perimeter, is ls·Js·(1 − q)·tanh(Ls/ls). -/
theorem sidewall_current_into_droplet (Ls ls q Js ts : ℝ) (hLs : 0 < Ls) (hls : 0 < ls) (hq : 0 < q) (hJs : 0 < Js)
    (hts : 0 < ts) :
    (-ls ^ 2) / ts * deriv (fun z ↦ Js * ts * (1 - (1 - q) * cosh (z / ls) / cosh (Ls / ls))) Ls = ls * Js * (1 - q) * tanh (Ls / ls) := by
  have hder : HasDerivAt (fun z ↦ Js * ts * (1 - (1 - q) * cosh (z / ls) / cosh (Ls / ls))) _ Ls :=
    (((((hasDerivAt_id' _).div_const ls).cosh.const_mul (1 - q)).div_const (cosh (Ls / ls))).const_sub 1).const_mul (Js * ts)
  rw [hder.deriv]
  rw [Real.tanh_eq_sinh_div_cosh]
  field_simp

/-- The exponential length law for short wires satisfies the linear growth equation, in which the growth rate is Av + Bv·Lsh/ls. -/
theorem short_wire_exponential_satisfies_growth_law (ls Av Bv tt Lsh : ℝ) (hls : 0 < ls) (hAv : 0 < Av) (hBv : 0 < Bv) (htt : 0 < tt)
    (eLsh : Lsh = Av * ls / Bv * (exp (Bv * tt / ls) - 1)) :
    deriv (fun tt ↦ Av * ls / Bv * (exp (Bv * tt / ls) - 1)) tt = Av + Bv * Lsh / ls := by
  subst eLsh
  have hder : HasDerivAt (fun tt ↦ Av * ls / Bv * (exp (Bv * tt / ls) - 1)) _ tt :=
    ((((hasDerivAt_id' _).const_mul Bv).div_const ls).exp.sub_const 1).const_mul (Av * ls / Bv)
  rw [hder.deriv]
  field_simp
  ring

end ArsenicLimitedGrowthOfAGaas
